import Mathlib

/-!
# Sensitivity of the residual tunnelling gap to compliance current and decay constant

A Cu filament grows through SiO₂ towards a Pt electrode. The remaining gap of width x is taken to have the tunnelling resistance r·exp(2kx), where k is the decay constant of the wave function and r is the value of this resistance law at x = 0. During the last stage of growth the source holds the current at the compliance value J, so the voltage across the gap falls as the gap shrinks. Growth stops when this voltage has fallen to the stopping voltage U. For U > J·r this leaves a residual gap of width log(U/(J·r))/(2k), where log is the natural logarithm. The theorems give derivatives of this width, each with the other quantities held fixed.
-/

open Real

namespace SensitivityOfTheResidualTunnellingGap

/-- The derivative of the residual gap width with respect to the compliance current J is −1/(2kJ). -/
theorem deriv_residual_gap_wrt_compliance_current (k r J U : ℝ) (hk : 0 < k) (hr : 0 < r) (hJ : 0 < J) (hU : 0 < U) :
    deriv (fun J ↦ log (U / (J * r)) / (2 * k)) J = (-1) / (2 * k * J) := by
  have hder : HasDerivAt (fun J ↦ log (U / (J * r)) / (2 * k)) _ J :=
    (((hasDerivAt_const _ U).fun_div ((hasDerivAt_id' _).mul_const r) (by positivity)).log (by positivity)).div_const (2 * k)
  rw [hder.deriv]
  field_simp
  ring

/-- The derivative of the residual gap width with respect to the decay constant k is −log(U/(J·r))/(2k²), which is minus the gap width divided by k. -/
theorem deriv_residual_gap_wrt_decay_constant (k r J U : ℝ) (hk : 0 < k) (hr : 0 < r) (hJ : 0 < J) (hU : 0 < U) :
    deriv (fun k ↦ log (U / (J * r)) / (2 * k)) k = (-log (U / (J * r))) / (2 * k ^ 2) := by
  have hder : HasDerivAt (fun k ↦ log (U / (J * r)) / (2 * k)) _ k :=
    (hasDerivAt_const _ (log (U / (J * r)))).fun_div ((hasDerivAt_id' _).const_mul 2) (by positivity)
  rw [hder.deriv]
  ring

end SensitivityOfTheResidualTunnellingGap
